# On two sites without hopping, covalent states of different spin density share zero energy, while a restricted determinant with unit site densities costs $U/2$

Put an up electron on site 0 and a down electron on site 1. No site is doubly occupied, so a repulsion $U$ that acts only within a site costs nothing. The site densities are $(1,1)$ and the spin densities are $(1,-1)$. Now superpose this configuration equally with its mirror image, down on site 0 and up on site 1. There is still no double occupation and the energy is still zero, but the spin densities have become $(0,0)$.

Next, put both electrons into the orbital with amplitude $1/\sqrt2$ on each site. The site densities are again $(1,1)$ and the spin densities $(0,0)$, yet all four arrangements of the two electrons now have probability $1/4$. Two of them are doubly occupied, and the energy is $U/2$.

This is a minimal model of a stretched electron-pair bond such as that of H$_2$, with one orbital per atom and the hopping set to zero. In this model $U/2$ is the error of the restricted determinant that shares the electrons evenly, and a functional of the spin densities that is exact for the first two states must give them the same energy.

In Lean 4 with Mathlib:

```lean
import Mathlib

open Finset

namespace TwoSiteFractionalSpin

noncomputable section
```

## Amplitudes, number operators and the repulsion

A state is an array of four complex amplitudes $\psi_{ij}$, with the up electron on site $i$ and the down electron on site $j$. The basis configurations are ordered with the up electron first. In this convention the singlet combination of the two covalent configurations carries a plus sign.

```lean
/-- A state of one up and one down electron on two sites: `ψ i j` is the amplitude for the
up electron on site `i` and the down electron on site `j`. -/
abbrev State := Fin 2 → Fin 2 → ℂ
```

The number operators keep the amplitudes in which the electron in question sits on site $k$ and delete the others:

$$(n_{k\uparrow}\psi)_{ij}=\delta_{ik}\psi_{ij},\qquad (n_{k\downarrow}\psi)_{ij}=\delta_{jk}\psi_{ij}.$$

```lean
/-- The number operator of up electrons on site `k`. -/
def numUp (k : Fin 2) (ψ : State) : State := fun i j => if i = k then ψ i j else 0

/-- The number operator of down electrons on site `k`. -/
def numDown (k : Fin 2) (ψ : State) : State := fun i j => if j = k then ψ i j else 0
```

The Hamiltonian is $H=U\sum_k n_{k\uparrow}n_{k\downarrow}$. The constant $U$ is postulated; it stands for the Coulomb repulsion of two electrons in the same site orbital. The one-electron site energies are equal and set to zero, and there is no repulsion between the sites.

```lean
/-- The Hubbard Hamiltonian without hopping: each doubly occupied site costs `U`. -/
def hamiltonian (U : ℝ) (ψ : State) : State :=
  fun i j => ∑ k, (U : ℂ) * numUp k (numDown k ψ) i j
```

Observables are expectation values $\langle\psi|A|\psi\rangle=\sum_{ij}\psi_{ij}^*(A\psi)_{ij}$. The code takes the real part to obtain a real number, which loses nothing for the operators used here. Normalisation is a separate condition, $\sum_{ij}|\psi_{ij}|^2=1$.

```lean
/-- The real part of `⟨ψ|A|ψ⟩`. -/
def expval (A : State → State) (ψ : State) : ℝ :=
  (∑ i, ∑ j, star (ψ i j) * A ψ i j).re

/-- The total probability of the state is one. -/
def IsNormalised (ψ : State) : Prop := ∑ i, ∑ j, Complex.normSq (ψ i j) = 1
```

The energy is $E=\langle H\rangle$. The site density is $n_k=\langle n_{k\uparrow}\rangle+\langle n_{k\downarrow}\rangle$, and the spin density is $m_k=\langle n_{k\uparrow}\rangle-\langle n_{k\downarrow}\rangle$, without a factor $1/2$. The on-top pair density is $\langle n_{k\uparrow}n_{k\downarrow}\rangle$.

```lean
/-- The expectation value of the Hamiltonian. -/
def energy (U : ℝ) (ψ : State) : ℝ := expval (hamiltonian U) ψ

/-- The electron density on site `k`, up plus down. -/
def siteDensity (ψ : State) (k : Fin 2) : ℝ := expval (numUp k) ψ + expval (numDown k) ψ

/-- The spin density on site `k`, up minus down. -/
def spinDensity (ψ : State) (k : Fin 2) : ℝ := expval (numUp k) ψ - expval (numDown k) ψ

/-- The on-top pair density: the expectation value of `n↑ n↓` on site `k`. -/
def onTop (ψ : State) (k : Fin 2) : ℝ := expval (fun χ => numUp k (numDown k χ)) ψ
```

## Covalent states and restricted determinants

A covalent state has $\psi_{01}=a$, $\psi_{10}=b$ and $\psi_{00}=\psi_{11}=0$.

```lean
/-- The superposition of "up on site 0, down on site 1" with amplitude `a` and
"up on site 1, down on site 0" with amplitude `b`. -/
def covalentState (a b : ℂ) : State := ![![0, a], ![b, 0]]
```

The singlet has $a=b=\sqrt{1/2}$, and the up-down state has $a=1$, $b=0$.

```lean
/-- The covalent singlet: both covalent configurations with amplitude `√(1/2)`. -/
def covalentSinglet : State :=
  covalentState ((√(1 / 2) : ℝ) : ℂ) ((√(1 / 2) : ℝ) : ℂ)

/-- The state with the up electron on site 0 and the down electron on site 1. -/
def upDownState : State := covalentState 1 0
```

In a restricted determinant both electrons occupy one spatial orbital $\varphi$, so $\psi_{ij}=\varphi_i\varphi_j$. If $\varphi$ is normalised, so is the determinant, because its total probability is $\left(\sum_i|\varphi_i|^2\right)^2$.

```lean
/-- The restricted determinant: both electrons occupy the same spatial orbital `φ`. -/
def restrictedDet (φ : Fin 2 → ℂ) : State := fun i j => φ i * φ j
```

## Expectation values as probabilities

Inserting $n_{k\uparrow}$ into the double sum leaves only the terms with $i=k$:

$$\langle n_{k\uparrow}\rangle=\sum_j|\psi_{kj}|^2.$$

The proof takes the two sites in turn and lets `simp` expand the finite sums.

```lean
/-- The up density on site `k` is the sum of `|ψ k j|²` over `j`. In a normalised state this is the
probability of finding the up electron there. -/
theorem expval_numUp (ψ : State) (k : Fin 2) :
    expval (numUp k) ψ = ∑ j, Complex.normSq (ψ k j) := by
  fin_cases k <;> simp [expval, numUp, Fin.sum_univ_two, Complex.normSq_apply]
```

For the down electron the terms with $j=k$ survive, so $\langle n_{k\downarrow}\rangle=\sum_i|\psi_{ik}|^2$.

```lean
/-- The down density on site `k` is the sum of `|ψ i k|²` over `i`. In a normalised state this is
the probability of finding the down electron there. -/
theorem expval_numDown (ψ : State) (k : Fin 2) :
    expval (numDown k) ψ = ∑ i, Complex.normSq (ψ i k) := by
  fin_cases k <;> simp [expval, numDown, Fin.sum_univ_two, Complex.normSq_apply]
```

With both operators present a single term remains, $\langle n_{k\uparrow}n_{k\downarrow}\rangle=|\psi_{kk}|^2$.

```lean
/-- The on-top pair density on site `k` is `|ψ k k|²`. In a normalised state this is the probability
that both electrons are there. -/
theorem onTop_eq (ψ : State) (k : Fin 2) : onTop ψ k = Complex.normSq (ψ k k) := by
  fin_cases k <;>
    simp [onTop, expval, numUp, numDown, Complex.normSq_apply]
```

The Hamiltonian multiplies $\psi_{ij}$ by $U\delta_{ij}$. Therefore

$$E=U\left(|\psi_{00}|^2+|\psi_{11}|^2\right)=U\sum_k\langle n_{k\uparrow}n_{k\downarrow}\rangle.$$

```lean
/-- Without hopping the energy is `U` times the on-top pair density summed over the sites. -/
theorem energy_eq (U : ℝ) (ψ : State) : energy U ψ = U * ∑ k, onTop ψ k := by
  simp only [onTop_eq]
  simp [energy, expval, hamiltonian, numUp, numDown, Fin.sum_univ_two,
    Complex.normSq_apply]
  ring
```

## Zero energy for every covalent superposition

For a covalent state with $|a|^2+|b|^2=1$ both diagonal amplitudes vanish, and with them the on-top pair density and the energy. The up electron is on site 0 with probability $|a|^2$ and the down electron with probability $|b|^2$; on site 1 the two are exchanged. Hence

$$n_0=n_1=|a|^2+|b|^2=1,\qquad m_0=|a|^2-|b|^2=-m_1.$$

The relative phase of $a$ and $b$ does not enter, so the triplet combination $b=-a$ has the same values as the singlet. In the proof, `ht` records the vanishing on-top pair density first, and the energy then follows from `energy_eq`.

```lean
/-- A normalised covalent superposition has zero energy, unit site densities and zero on-top
pair density, and its spin densities are `±(|a|² - |b|²)`. -/
theorem covalent_observables (U : ℝ) (a b : ℂ)
    (h : Complex.normSq a + Complex.normSq b = 1) :
    IsNormalised (covalentState a b) ∧ energy U (covalentState a b) = 0 ∧
    (∀ k, siteDensity (covalentState a b) k = 1) ∧ (∀ k, onTop (covalentState a b) k = 0) ∧
    spinDensity (covalentState a b) 0 = Complex.normSq a - Complex.normSq b ∧
    spinDensity (covalentState a b) 1 = Complex.normSq b - Complex.normSq a := by
  have ht : ∀ k, onTop (covalentState a b) k = 0 := by
    intro k
    fin_cases k <;> simp [onTop_eq, covalentState]
  refine ⟨?_, ?_, ?_, ht, ?_, ?_⟩
  · simpa [IsNormalised, Fin.sum_univ_two, covalentState] using h
  · simp [energy_eq, ht]
  · refine Fin.forall_fin_two.2 ⟨?_, ?_⟩ <;>
      simp [siteDensity, expval_numUp, expval_numDown, Fin.sum_univ_two, covalentState] <;>
      linarith
  · simp [spinDensity, expval_numUp, expval_numDown, Fin.sum_univ_two, covalentState]
  · simp [spinDensity, expval_numUp, expval_numDown, Fin.sum_univ_two, covalentState]
```

The converse direction fails at $U=0$, where every state has zero energy. Any $U\neq0$ would do; the theorem assumes the repulsive case $U>0$. If $E=0$, then $|\psi_{00}|^2+|\psi_{11}|^2=0$, and two non-negative numbers with zero sum both vanish. Normalisation leaves $|\psi_{01}|^2+|\psi_{10}|^2=1$, so

$$n_0=2|\psi_{00}|^2+|\psi_{01}|^2+|\psi_{10}|^2=1,$$

and likewise for $n_1$. The final `linarith` does this linear arithmetic for both sites.

```lean
/-- For `U > 0`, every normalised state of zero energy has zero on-top pair density and unit
density on each site. -/
theorem zero_energy_densities {U : ℝ} (hU : 0 < U) (ψ : State) (h : IsNormalised ψ)
    (hE : energy U ψ = 0) : ∀ k, onTop ψ k = 0 ∧ siteDensity ψ k = 1 := by
  rw [energy_eq] at hE
  have hs := (mul_eq_zero.1 hE).resolve_left hU.ne'
  simp only [onTop_eq, Fin.sum_univ_two] at hs
  simp only [IsNormalised, Fin.sum_univ_two] at h
  -- two non-negative probabilities with zero sum both vanish
  have h0 := Complex.normSq_nonneg (ψ 0 0)
  have h1 := Complex.normSq_nonneg (ψ 1 1)
  refine Fin.forall_fin_two.2 ⟨⟨?_, ?_⟩, ⟨?_, ?_⟩⟩ <;>
    simp only [onTop_eq, siteDensity, expval_numUp, expval_numDown, Fin.sum_univ_two] <;>
    linarith
```

To reach a prescribed spin density $m\in[-1,1]$ on site 0, choose

$$a=\sqrt{\frac{1+m}{2}},\qquad b=\sqrt{\frac{1-m}{2}}.$$

The bounds on $m$ keep both radicands non-negative. Then $|a|^2+|b|^2=1$ and $|a|^2-|b|^2=m$, and `covalent_observables` supplies the rest.

Seen from site 0, such a state is a single electron that is up with probability $(1+m)/2$ and down with probability $(1-m)/2$, which is a fractional spin. The flat-plane condition constrains the energy of an atom as both its electron number and its spin vary. The states constructed here trace only the line of one electron per site, along which the energy is constant.

```lean
/-- Every spin density `m` between `-1` and `1` on site 0, with `-m` on site 1, occurs in a
normalised state of zero energy. -/
theorem fractional_spin_line (U m : ℝ) (h₁ : -1 ≤ m) (h₂ : m ≤ 1) :
    ∃ ψ : State, IsNormalised ψ ∧ energy U ψ = 0 ∧
      spinDensity ψ 0 = m ∧ spinDensity ψ 1 = -m := by
  have ha : Complex.normSq ((√((1 + m) / 2) : ℝ) : ℂ) = (1 + m) / 2 := by
    rw [Complex.normSq_ofReal, Real.mul_self_sqrt (by linarith)]
  have hb : Complex.normSq ((√((1 - m) / 2) : ℝ) : ℂ) = (1 - m) / 2 := by
    rw [Complex.normSq_ofReal, Real.mul_self_sqrt (by linarith)]
  obtain ⟨hn, hE, -, -, h0, h1⟩ := covalent_observables U _ _
    (show Complex.normSq ((√((1 + m) / 2) : ℝ) : ℂ)
      + Complex.normSq ((√((1 - m) / 2) : ℝ) : ℂ) = 1 by rw [ha, hb]; ring)
  exact ⟨_, hn, hE, by rw [h0, ha, hb]; ring, by rw [h1, ha, hb]; ring⟩
```

## The energy of a restricted determinant

Write $p=|\varphi_0|^2$ and $q=|\varphi_1|^2$ with $p+q=1$. The on-top pair densities are $p^2$ and $q^2$, so

$$E=U(p^2+q^2)=\frac U2\left[(p+q)^2+(p-q)^2\right]=\frac U2+\frac U2(p-q)^2.$$

For a numerical instance take $U=4$, $p=0.8$ and $q=0.2$. Directly, $E=4\,(0.64+0.04)=2.72$; from the last form, $E=2+2\,(0.6)^2=2.72$. The site densities are $1.6$ and $0.4$. A covalent state with $|a|^2=0.8$ and $|b|^2=0.2$ has site densities $1$ and $1$, spin densities $0.6$ and $-0.6$, and energy $0$.

The proof substitutes $q=1-p$ and leaves the polynomial identity to `ring`.

```lean
/-- The energy of a restricted determinant with normalised orbital is `U/2` plus a term
quadratic in the difference of the two orbital populations. -/
theorem restricted_energy (U : ℝ) (φ : Fin 2 → ℂ) (h : ∑ i, Complex.normSq (φ i) = 1) :
    energy U (restrictedDet φ) =
      U / 2 + U / 2 * (Complex.normSq (φ 0) - Complex.normSq (φ 1)) ^ 2 := by
  rw [Fin.sum_univ_two] at h
  have hq : Complex.normSq (φ 1) = 1 - Complex.normSq (φ 0) := by linarith
  simp only [energy_eq, onTop_eq, restrictedDet, Fin.sum_univ_two, Complex.normSq_mul, hq]
  ring
```

In the determinant each electron is on site $k$ with probability $|\varphi_k|^2$, so $n_k=2|\varphi_k|^2$; this is `hd` in the proof. For $U>0$ the energy formula then gives

$$E=\frac U2\iff(p-q)^2=0\iff p=q=\frac12\iff n_0=n_1=1.$$

Positivity of $U$ is used only from left to right, where the factor $U$ has to be cancelled. Unit site densities give $E=U/2$ for any real $U$.

```lean
/-- For `U > 0`, a restricted determinant with normalised orbital has energy `U/2` exactly
when both site densities are one. -/
theorem restricted_energy_eq_half_iff {U : ℝ} (hU : 0 < U) (φ : Fin 2 → ℂ)
    (h : ∑ i, Complex.normSq (φ i) = 1) :
    energy U (restrictedDet φ) = U / 2 ↔ ∀ k, siteDensity (restrictedDet φ) k = 1 := by
  -- each site holds twice the orbital population
  have hd : ∀ k, siteDensity (restrictedDet φ) k = 2 * Complex.normSq (φ k) := by
    intro k
    simp only [siteDensity, expval_numUp, expval_numDown, restrictedDet, Complex.normSq_mul,
      ← Finset.mul_sum, ← Finset.sum_mul, h]
    ring
  rw [restricted_energy U φ h, Fin.forall_fin_two, hd, hd]
  rw [Fin.sum_univ_two] at h
  constructor
  · intro hE
    have hz : U * (Complex.normSq (φ 0) - Complex.normSq (φ 1)) ^ 2 = 0 := by linarith
    have hp := pow_eq_zero_iff (two_ne_zero) |>.1 ((mul_eq_zero.1 hz).resolve_left hU.ne')
    constructor <;> linarith
  · rintro ⟨h0, h1⟩
    have hp : Complex.normSq (φ 0) - Complex.normSq (φ 1) = 0 := by linarith
    rw [hp]
    ring
```

## The two covalent states and the determinant together

The last theorem has four parts, all under the hypothesis $U>0$:

- The covalent singlet and the up-down state are both normalised, with energy $0$, site densities $1$ and on-top pair densities $0$. The statement quantifies over the set that contains these two states.
- The singlet has spin densities $(0,0)$.
- The up-down state has spin densities $(1,-1)$.
- A restricted determinant with normalised orbital has energy $U/2$ exactly when both its site densities are one.

The proof applies `covalent_observables` twice. With $|a|^2=|b|^2=1/2$ the spin densities are $\pm(1/2-1/2)=0$, and with $a=1$, $b=0$ they are $\pm1$. The fourth part is `restricted_energy_eq_half_iff`.

```lean
/-- Let `U > 0`. The covalent singlet and the up-down state are normalised and share zero energy,
unit site densities and zero on-top pair density, but their spin densities are `(0, 0)` and
`(1, -1)`. A restricted determinant with normalised orbital has energy `U/2` exactly when its site
densities are one. -/
theorem singlet_upDown_restricted {U : ℝ} (hU : 0 < U) :
    (∀ ψ ∈ ({covalentSinglet, upDownState} : Set State),
      IsNormalised ψ ∧ energy U ψ = 0 ∧ ∀ k, siteDensity ψ k = 1 ∧ onTop ψ k = 0) ∧
    (spinDensity covalentSinglet 0 = 0 ∧ spinDensity covalentSinglet 1 = 0) ∧
    (spinDensity upDownState 0 = 1 ∧ spinDensity upDownState 1 = -1) ∧
    (∀ φ : Fin 2 → ℂ, ∑ i, Complex.normSq (φ i) = 1 →
      (energy U (restrictedDet φ) = U / 2 ↔ ∀ k, siteDensity (restrictedDet φ) k = 1)) := by
  have hs : Complex.normSq ((√(1 / 2) : ℝ) : ℂ) = 1 / 2 := by
    rw [Complex.normSq_ofReal, Real.mul_self_sqrt (by norm_num)]
  obtain ⟨sn, sE, sd, st, s0, s1⟩ := covalent_observables U _ _
    (show Complex.normSq ((√(1 / 2) : ℝ) : ℂ)
      + Complex.normSq ((√(1 / 2) : ℝ) : ℂ) = 1 by rw [hs]; norm_num)
  obtain ⟨un, uE, ud, ut, u0, u1⟩ := covalent_observables U 1 0 (by simp)
  refine ⟨?_, ⟨s0.trans (sub_self _), s1.trans (sub_self _)⟩,
    ⟨u0.trans (by simp), u1.trans (by simp)⟩,
    fun φ h => restricted_energy_eq_half_iff hU φ h⟩
  rintro ψ (rfl | rfl)
  · exact ⟨sn, sE, fun k => ⟨sd k, st k⟩⟩
  · exact ⟨un, uE, fun k => ⟨ud k, ut k⟩⟩

end

end TwoSiteFractionalSpin
```

```lean
#print axioms TwoSiteFractionalSpin.zero_energy_densities
#print axioms TwoSiteFractionalSpin.fractional_spin_line
#print axioms TwoSiteFractionalSpin.singlet_upDown_restricted
```

```
'TwoSiteFractionalSpin.zero_energy_densities' depends on axioms: [propext, Classical.choice, Quot.sound]
'TwoSiteFractionalSpin.fractional_spin_line' depends on axioms: [propext, Classical.choice, Quot.sound]
'TwoSiteFractionalSpin.singlet_upDown_restricted' depends on axioms: [propext, Classical.choice, Quot.sound]
```
